import Mathlib

/-!
# Algebra of the reflection coefficient of a transparent film on a substrate

A plane wave from air reflects from a transparent, isotropic, nonmagnetic film on a half-space. The indices j and k label polarisations (s or p). aj and ak are the Fresnel coefficients of the upper interface, and bj is that of the lower. rj stands for the product aj·bj and fj for (1 − aj²)·bj; rk and fk are their counterparts for polarisation k. z stands for the round-trip phase factor exp(iδ), with δ the round-trip phase, and 1/z for its complex conjugate. The film's reflection coefficient is (aj + bj·z)/(1 + aj·bj·z). Mueller elements are linear combinations of products of one reflection coefficient with the conjugate of the same or the other one. The identities below treat z and the coefficients as positive real variables. The comments abbreviate uj = z/(1 + rj·z) and ūk = (1/z)/(1 + rk/z).
-/

open Real

namespace AlgebraOfTheReflectionCoefficientOf

/-- For positive real z, aj and bj, the film's reflection coefficient (aj + bj·z)/(1 + aj·bj·z) equals the upper-interface coefficient aj plus (1 − aj²)·bj·z/(1 + aj·bj·z). -/
theorem film_reflection_splits_into_top_reflection_and_remainder (z aj bj : ℝ) (hz : 0 < z) (haj : 0 < aj) (hbj : 0 < bj) :
    (aj + bj * z) / (1 + aj * bj * z) = aj + (1 - aj ^ 2) * bj * z / (1 + aj * bj * z) := by
  field_simp
  ring

/-- For positive real z, rj and rk, the multiple-reflection factors uj and ūk satisfy (1 − rj·rk)·uj·ūk = 1 − rj·uj − rk·ūk. -/
theorem product_of_multiple_reflection_factors_separates (z rj rk : ℝ) (hz : 0 < z) (hrj : 0 < rj) (hrk : 0 < rk) :
    (1 - rj * rk) * (z / (1 + rj * z)) * (1 / z / (1 + rk / z)) = 1 - rj * z / (1 + rj * z) - rk * (1 / z) / (1 + rk / z) := by
  field_simp
  ring

/-- For positive real z, aj, ak, fj, fk, rj and rk with rj·rk ≠ 1, the product (aj + fj·uj)·(ak + fk·ūk) equals the z-independent term aj·ak + fj·fk/(1 − rj·rk) plus multiples of uj and ūk. The coefficient of uj is fj·(ak − rj·fk/(1 − rj·rk)), and that of ūk is the same with j and k exchanged. -/
theorem reflection_product_partial_fraction_decomposition (z aj ak fj fk rj rk : ℝ) (hz : 0 < z) (haj : 0 < aj) (hak : 0 < ak) (hfj : 0 < fj)
    (hfk : 0 < fk) (hrj : 0 < rj) (hrk : 0 < rk) (hne : 1 - rj * rk ≠ 0) :
    (aj + fj * z / (1 + rj * z)) * (ak + fk * (1 / z) / (1 + rk / z)) = aj * ak + fj * fk / (1 - rj * rk) + fj * (ak - rj * fk / (1 - rj * rk)) * z / (1 + rj * z) + fk * (aj - rk * fj / (1 - rj * rk)) * (1 / z) / (1 + rk / z) := by
  field_simp
  ring

end AlgebraOfTheReflectionCoefficientOf
